import Mathlib

/-!
# Screening wave number of an ideal electron gas: response to density and degeneracy

Conduction electrons in a doped semiconductor form an ideal Fermi gas in isotropic parabolic valleys, with density nn, mass mm, temperature TT and spin-valley degeneracy gg. The Fermi occupation is f = 1/(exp(x − w) + 1), where x is the kinetic energy and w the chemical potential μ, both divided by k_B·TT.

In linear response and local equilibrium, with fixed permittivity ε, the screening wave number κ obeys κ² = (e²/ε)·∂nn/∂μ ∝ (nn/E_F)·Φ(θ). Here E_F ∝ (nn/gg)^(2/3)/mm is the Fermi energy, θ = k_B·TT/E_F, and Φ is the ratio of κ² to its Thomas–Fermi value. Let ss = −d ln Φ/d ln θ. With ss frozen at its value in a given state, ln κ near that state is, to first order and up to a constant,

L = [ln nn − ss·ln TT − (1 − ss)·((2/3)(ln nn − ln gg) − ln mm)]/2.

This expression is taken as given.
-/

open Real

namespace ScreeningWaveNumberOfAnIdeal

/-- At fixed reduced kinetic energy x > 0, the derivative of the Fermi occupation f with respect to the reduced chemical potential w equals f(1 − f). -/
theorem fermi_occupation_deriv_reduced_chemical_potential (x w : ℝ) (hx : 0 < x) :
    deriv (fun w ↦ 1 / (exp (x - w) + 1)) w = 1 / (exp (x - w) + 1) * (1 - 1 / (exp (x - w) + 1)) := by
  have hder : HasDerivAt (fun w ↦ 1 / (exp (x - w) + 1)) _ w :=
    (hasDerivAt_const _ 1).fun_div (((hasDerivAt_id' _).const_sub x).exp.add_const 1) (by positivity)
  rw [hder.deriv]
  field_simp
  ring

/-- With ss, mm, gg and TT held fixed, the expression L for ln κ satisfies nn·∂L/∂nn = (1 + 2·ss)/6, the exponent of the density in the screening wave number. -/
theorem screening_density_exponent_at_frozen_slope (nn mm gg TT ss : ℝ) (hnn : 0 < nn) (hmm : 0 < mm) (hgg : 0 < gg) (hTT : 0 < TT)
    (hss : 0 < ss) :
    nn * deriv (fun nn ↦ (log nn - ss * log TT - (1 - ss) * (2 / 3 * (log nn - log gg) - log mm)) / 2) nn = (1 + 2 * ss) / 6 := by
  have hder : HasDerivAt (fun nn ↦ (log nn - ss * log TT - (1 - ss) * (2 / 3 * (log nn - log gg) - log mm)) / 2) _ nn :=
    ((((hasDerivAt_id' _).log (by positivity)).sub_const (ss * log TT)).fun_sub ((((((hasDerivAt_id' _).log (by positivity)).sub_const (log gg)).const_mul (2 / 3)).sub_const (log mm)).const_mul (1 - ss))).div_const 2
  rw [hder.deriv]
  field_simp
  ring

/-- With ss, nn, mm and TT held fixed, the expression L for ln κ satisfies gg·∂L/∂gg = (1 − ss)/3, the exponent of the spin-valley degeneracy in the screening wave number. -/
theorem screening_degeneracy_exponent_at_frozen_slope (nn mm gg TT ss : ℝ) (hnn : 0 < nn) (hmm : 0 < mm) (hgg : 0 < gg) (hTT : 0 < TT)
    (hss : 0 < ss) :
    gg * deriv (fun gg ↦ (log nn - ss * log TT - (1 - ss) * (2 / 3 * (log nn - log gg) - log mm)) / 2) gg = (1 - ss) / 3 := by
  have hder : HasDerivAt (fun gg ↦ (log nn - ss * log TT - (1 - ss) * (2 / 3 * (log nn - log gg) - log mm)) / 2) _ gg :=
    (((((((hasDerivAt_id' _).log (by positivity)).const_sub (log nn)).const_mul (2 / 3)).sub_const (log mm)).const_mul (1 - ss)).const_sub (log nn - ss * log TT)).div_const 2
  rw [hder.deriv]
  field_simp

end ScreeningWaveNumberOfAnIdeal
